import Mathlib

/-!
# Total delay of a resistive line with repeaters

A uniform resistive line with total resistance Rt and total capacitance Ct is cut into k equal segments, where k may be any positive real number. Each segment is driven by an identical repeater of size hs and ends in an input of the same size. A unit repeater has output resistance ro, input capacitance co and parasitic output capacitance P·co. A repeater of size hs has output resistance ro/hs, and its capacitances are hs times those of the unit repeater. Inductance is neglected. The delay of a segment is taken as a weighted sum of resistance–capacitance products: A is the weight of products with a lumped resistance or a lumped capacitance, and B is the weight of the product in which both are distributed. The total delay Tsym is k times the segment delay.
-/

open Real

namespace TotalDelayOfAResistiveLine

/-- The total delay is the sum of four terms: one proportional to the number of segments, one inversely proportional to it, one inversely proportional to the repeater size, and one proportional to that size. -/
theorem total_delay_eq_sum_of_four_terms (A B P ro co Rt Ct k hs Tsym : ℝ) (hA : 0 < A) (hB : 0 < B) (hP : 0 < P) (hro : 0 < ro)
    (hco : 0 < co) (hRt : 0 < Rt) (hCt : 0 < Ct) (hk : 0 < k) (hhs : 0 < hs)
    (eTsym : Tsym = k * (A * ro / hs * (hs * co * (1 + P) + Ct / k) + A * Rt / k * hs * co + B * Rt * Ct / k ^ 2)) :
    Tsym = A * ro * co * (1 + P) * k + B * Rt * Ct / k + A * ro * Ct / hs + A * Rt * co * hs := by
  subst eTsym
  field_simp
  ring

/-- The derivative of the total delay with respect to the number of segments, at fixed repeater size, is A·ro·co·(1 + P) − B·Rt·Ct/k². -/
theorem deriv_total_delay_wrt_segment_number (A B P ro co Rt Ct k hs : ℝ) (hA : 0 < A) (hB : 0 < B) (hP : 0 < P) (hro : 0 < ro)
    (hco : 0 < co) (hRt : 0 < Rt) (hCt : 0 < Ct) (hk : 0 < k) (hhs : 0 < hs) :
    deriv (fun k ↦ k * (A * ro / hs * (hs * co * (1 + P) + Ct / k) + A * Rt / k * hs * co + B * Rt * Ct / k ^ 2)) k = A * ro * co * (1 + P) - B * Rt * Ct / k ^ 2 := by
  have hder : HasDerivAt (fun k ↦ k * (A * ro / hs * (hs * co * (1 + P) + Ct / k) + A * Rt / k * hs * co + B * Rt * Ct / k ^ 2)) _ k :=
    (hasDerivAt_id' _).fun_mul ((((((hasDerivAt_const _ Ct).fun_div (hasDerivAt_id' _) (by positivity)).const_add (hs * co * (1 + P))).const_mul (A * ro / hs)).fun_add ((((hasDerivAt_const _ (A * Rt)).fun_div (hasDerivAt_id' _) (by positivity)).mul_const hs).mul_const co)).fun_add ((hasDerivAt_const _ (B * Rt * Ct)).fun_div ((hasDerivAt_id' _).fun_pow 2) (by positivity)))
  rw [hder.deriv]
  field_simp
  ring

/-- The derivative of the total delay with respect to the repeater size, at a fixed number of segments, is A·Rt·co − A·ro·Ct/hs². -/
theorem deriv_total_delay_wrt_repeater_size (A B P ro co Rt Ct k hs : ℝ) (hA : 0 < A) (hB : 0 < B) (hP : 0 < P) (hro : 0 < ro)
    (hco : 0 < co) (hRt : 0 < Rt) (hCt : 0 < Ct) (hk : 0 < k) (hhs : 0 < hs) :
    deriv (fun hs ↦ k * (A * ro / hs * (hs * co * (1 + P) + Ct / k) + A * Rt / k * hs * co + B * Rt * Ct / k ^ 2)) hs = A * Rt * co - A * ro * Ct / hs ^ 2 := by
  have hder : HasDerivAt (fun hs ↦ k * (A * ro / hs * (hs * co * (1 + P) + Ct / k) + A * Rt / k * hs * co + B * Rt * Ct / k ^ 2)) _ hs :=
    (((((hasDerivAt_const _ (A * ro)).fun_div (hasDerivAt_id' _) (by positivity)).fun_mul ((((hasDerivAt_id' _).mul_const co).mul_const (1 + P)).add_const (Ct / k))).fun_add (((hasDerivAt_id' _).const_mul (A * Rt / k)).mul_const co)).add_const (B * Rt * Ct / k ^ 2)).const_mul k
  rw [hder.deriv]
  field_simp
  ring

end TotalDelayOfAResistiveLine
